import Mathlib

/-!
# Direction-cosine matrix elements between spherical harmonics: step weights and ⟨cos²θ⟩

The spherical harmonics |l,m⟩ have angular momentum l and projection m, treated here as real variables. The unit vector in direction (θ,φ) has spherical components C(1,q), with C(1,0) = cos θ. The upward-step weights |⟨l+1,m+q|C(1,q)|l,m⟩|² are called wz, wp, wm for q = 0, +1, −1. Their closed forms are premises:
wz = ((l+1)²−m²)/((2l+1)(2l+3)),
wp = (l+m+1)(l+m+2)/(2(2l+1)(2l+3)),
wm = (l−m+1)(l−m+2)/(2(2l+1)(2l+3)).

Also taken as given is the recurrence
cos θ |l,m⟩ = a(l+1,m)|l+1,m⟩ + a(l,m)|l−1,m⟩,
with a(l,m)² = (l²−m²)/((2l−1)(2l+1)).
By orthonormality, the expectation value of cos²θ in |l,m⟩ is ⟨cos²θ⟩ = a(l+1,m)² + a(l,m)². For C₂₀ = (3cos²θ−1)/2 this leads to ⟨C₂₀⟩ = (l(l+1)−3m²)/((2l−1)(2l+3)). The theorems are algebraic identities for these expressions.
-/

open Real

namespace DirectionCosineMatrixElementsBetweenSpherical

/-- For l > 0, the three upward-step weights wz, wp and wm add up to (l+1)/(2l+1), whatever the value of m. -/
theorem upward_weights_sum_independent_of_m (l m wm wp wz : ℝ) (hl : 0 < l)
    (ewm : wm = (l - m + 1) * (l - m + 2) / (2 * (2 * l + 1) * (2 * l + 3)))
    (ewp : wp = (l + m + 1) * (l + m + 2) / (2 * (2 * l + 1) * (2 * l + 3)))
    (ewz : wz = ((l + 1) ^ 2 - m ^ 2) / ((2 * l + 1) * (2 * l + 3))) :
    wz + wp + wm = (l + 1) / (2 * l + 1) := by
  subst ewz ewp ewm
  field_simp
  ring

/-- For l > 0, the numerator of ⟨cos²θ⟩ = a(l+1,m)² + a(l,m)² over the common denominator (2l−1)(2l+1)(2l+3) expands to 4l³ + 6l² − 1 − 2m²(2l+1). -/
theorem cos_sq_numerator_expansion (l m : ℝ) (hl : 0 < l) :
    ((l + 1) ^ 2 - m ^ 2) * (2 * l - 1) + (l ^ 2 - m ^ 2) * (2 * l + 3) = 4 * l ^ 3 + 6 * l ^ 2 - 1 - 2 * m ^ 2 * (2 * l + 1) := by
  ring

/-- For l > 0, the expanded numerator of ⟨cos²θ⟩ factorises as (2l+1)(2l² + 2l − 1 − 2m²). -/
theorem cos_sq_numerator_factorisation (l m : ℝ) (hl : 0 < l) :
    4 * l ^ 3 + 6 * l ^ 2 - 1 - 2 * m ^ 2 * (2 * l + 1) = (2 * l + 1) * (2 * l ^ 2 + 2 * l - 1 - 2 * m ^ 2) := by
  ring

/-- At l = 1 and for any m, the closed forms of the q = 0 weight and of the diagonal element of C₂₀ satisfy wz = (2 + ⟨C₂₀⟩)/9. -/
theorem z_weight_in_terms_of_c20_at_l_one (m : ℝ) :
    ((1 + 1) ^ 2 - m ^ 2) / ((2 * 1 + 1) * (2 * 1 + 3)) = (2 + (1 * (1 + 1) - 3 * m ^ 2) / ((2 * 1 - 1) * (2 * 1 + 3))) / 9 := by
  ring

end DirectionCosineMatrixElementsBetweenSpherical
